import Mathlib

/-!
# Field slopes of hot-electron emission and life in a p-GaN gate transistor

In a model p-GaN gate transistor with drain current I and peak field F, hot electrons emit light with intensity L = A·I·exp(−E_l/(qλF)) and activate defects at rate R = B·I·exp(−E_a/(qλF)). Here q is the elementary charge and λ the temperature-dependent mean free path. Under steady stress the life is t = N/R, where N is the defect number at failure. The thresholds E_l, E_a and the constants A, B, N are independent of field, current and temperature. Emission is recorded at temperature T₁ and life at T₂.

In the theorems, u = 1/F, el = E_l/q, ea = E_a/q, As = A, Bs = B and Ns = N; la and lb are the mean free paths at T₁ and T₂. All are positive. Thus As·exp(−el·u/la) is the emission yield L/I at T₁, and Ns/(Bs·exp(−ea·u/lb)) is the product t·I at T₂.
-/

open Real

namespace FieldSlopesOfHotElectronEmission

/-- The emission slope −d ln(L/I)/d(1/F) at T₁ equals E_l/q divided by the mean free path at T₁. -/
theorem emission_slope_eq_threshold_over_mean_free_path (As el la u : ℝ) (hAs : 0 < As) (hel : 0 < el) (hla : 0 < la) (hu : 0 < u) :
    -deriv (fun u ↦ log (As * exp ((-el) * u / la))) u = el / la := by
  have hder : HasDerivAt (fun u ↦ log (As * exp ((-el) * u / la))) _ u :=
    ((((hasDerivAt_id' _).const_mul (-el)).div_const la).exp.const_mul As).log (by positivity)
  rw [hder.deriv]
  field_simp

/-- The life slope d ln(tI)/d(1/F) at T₂ equals E_a/q divided by the mean free path at T₂. -/
theorem life_slope_eq_threshold_over_mean_free_path (Bs Ns ea lb u : ℝ) (hBs : 0 < Bs) (hNs : 0 < Ns) (hea : 0 < ea) (hlb : 0 < lb)
    (hu : 0 < u) :
    deriv (fun u ↦ log (Ns / (Bs * exp ((-ea) * u / lb)))) u = ea / lb := by
  have hder : HasDerivAt (fun u ↦ log (Ns / (Bs * exp ((-ea) * u / lb)))) _ u :=
    ((hasDerivAt_const _ Ns).fun_div ((((hasDerivAt_id' _).const_mul (-ea)).div_const lb).exp.const_mul Bs) (by positivity)).log (by positivity)
  rw [hder.deriv]
  field_simp
  ring

/-- The life slope at T₂ divided by the nonzero emission slope at T₁ equals the threshold ratio E_a/E_l times la/lb, the ratio of the mean free path at T₁ to that at T₂. -/
theorem slope_ratio_eq_threshold_ratio_mul_mean_free_path_ratio (As Bs Ns el ea la lb u : ℝ) (hAs : 0 < As) (hBs : 0 < Bs) (hNs : 0 < Ns) (hel : 0 < el)
    (hea : 0 < ea) (hla : 0 < la) (hlb : 0 < lb) (hu : 0 < u)
    (hne : -deriv (fun u ↦ log (As * exp ((-el) * u / la))) u ≠ 0) :
    deriv (fun u ↦ log (Ns / (Bs * exp ((-ea) * u / lb)))) u / (-deriv (fun u ↦ log (As * exp ((-el) * u / la))) u) = ea / el * la / lb := by
  have hder1 : HasDerivAt (fun u ↦ log (Ns / (Bs * exp ((-ea) * u / lb)))) _ u :=
    ((hasDerivAt_const _ Ns).fun_div ((((hasDerivAt_id' _).const_mul (-ea)).div_const lb).exp.const_mul Bs) (by positivity)).log (by positivity)
  have hder2 : HasDerivAt (fun u ↦ log (As * exp ((-el) * u / la))) _ u :=
    ((((hasDerivAt_id' _).const_mul (-el)).div_const la).exp.const_mul As).log (by positivity)
  rw [hder1.deriv, hder2.deriv]
  field_simp
  ring

end FieldSlopesOfHotElectronEmission
